import Mathlib

/-!
# Additive Hess–Schaad reference energy of a polyene chain

The Hess–Schaad resonance energy is the Hückel π energy minus an additive reference Nα + X_ref·β, where α and β < 0 are the Hückel diagonal and bond elements. N is the number of carbon atoms (even and at least 4; in the theorems, any positive real). The Kekulé structure of an unbranched polyene has 2 terminal double bonds, N/2 − 2 inner double bonds and N/2 − 1 single bonds. Their energy increments, in units of β, are t, d and g respectively, and X_ref is their sum over all bonds. The number a parametrises a shift of the increments. All of t, d, g and a are taken positive. The long-chain increments are t = 2 (by convention), d = 6 − 12/π and g = 20/π − 6, chosen so that a chain's resonance energy vanishes as N → ∞.
-/

open Real

namespace AdditiveHessSchaadReferenceEnergyOf

/-- With the shifted increments t + a/2, d + a and g − a, the reference sum X_ref of a chain equals N(d + g)/2 + 2t + g − 2(d + g), which does not depend on a. -/
theorem chain_reference_invariant_under_increment_shift (N a t d g : ℝ) (hN : 0 < N) (ha : 0 < a) (ht : 0 < t) (hd : 0 < d) (hg : 0 < g) :
    2 * (t + a / 2) + (N / 2 - 2) * (d + a) + (N / 2 - 1) * (g - a) = N * (d + g) / 2 + 2 * t + g - 2 * (d + g) := by
  ring

/-- With the long-chain increments 2, 6 − 12/π and 20/π − 6 for terminal double, inner double and single bonds, the reference sum X_ref of a chain of N carbon atoms equals 4N/π + 4/π − 2. -/
theorem chain_reference_with_long_chain_increments (N : ℝ) (hN : 0 < N) :
    2 * 2 + (N / 2 - 2) * (6 - 12 / π) + (N / 2 - 1) * (20 / π - 6) = 4 * N / π + 4 / π - 2 := by
  ring

end AdditiveHessSchaadReferenceEnergyOf
